import Mathlib

/-!
# Long-wavelength terms and the alpha-Z pressure of empty-core ions

A periodic cell of volume Vs holds Ne electrons and ions of total valence Qs. Units are such that e²/(4πε₀) = 1. The Hartree, electron–ion and ion–ion energies each contain a Coulomb term that diverges as the wave number q tends to zero.

Each ion is an Ashcroft empty core of valence Zs and core radius rr: its potential is zero for r < rr and −Zs/r outside. The difference between this potential and −Zs/r has the volume integral α = 2π·Zs·rr². For a neutral cell with one ion, the finite remainder at zero wave number is the alpha-Z energy Ne·α/Vs. Pressure is minus the derivative of energy with respect to Vs. These energy expressions are taken as given, and all variables are positive real numbers.
-/

open Real

namespace LongWavelengthTermsAndTheAlpha

/-- At wave number q, the Hartree term 2π·Ne²/(Vs·q²), the electron–ion term −4π·Ne·Qs/(Vs·q²) and the ion–ion term 2π·Qs²/(Vs·q²) add up to 2π·(Ne − Qs)²/(Vs·q²). -/
theorem divergent_coulomb_terms_combine_to_net_charge_squared (q Vs Ne Qs : ℝ) (hq : 0 < q) (hVs : 0 < Vs) (hNe : 0 < Ne) (hQs : 0 < Qs) :
    2 * π * Ne ^ 2 / (Vs * q ^ 2) - 4 * π * Ne * Qs / (Vs * q ^ 2) + 2 * π * Qs ^ 2 / (Vs * q ^ 2) = 2 * π * (Ne - Qs) ^ 2 / (Vs * q ^ 2) := by
  ring

/-- Minus the derivative of the alpha-Z energy Ne·2π·Zs·rr²/Vs with respect to the cell volume Vs, at fixed Ne, Zs and rr, equals that energy divided by Vs. -/
theorem alpha_z_pressure_eq_energy_div_volume (rr Zs Vs Ne : ℝ) (hrr : 0 < rr) (hZs : 0 < Zs) (hVs : 0 < Vs) (hNe : 0 < Ne) :
    -deriv (fun Vs ↦ Ne * 2 * π * Zs * rr ^ 2 / Vs) Vs = Ne * 2 * π * Zs * rr ^ 2 / Vs / Vs := by
  have hder : HasDerivAt (fun Vs ↦ Ne * 2 * π * Zs * rr ^ 2 / Vs) _ Vs :=
    (hasDerivAt_const _ (Ne * 2 * π * Zs * rr ^ 2)).fun_div (hasDerivAt_id' _) (by positivity)
  rw [hder.deriv]
  ring

end LongWavelengthTermsAndTheAlpha
